import Mathlib

/-!
# Steps toward the Stefan–Boltzmann law

Equilibrium radiation fills a large periodic cube of volume Vol at absolute temperature Tt. Its modes are independent quantum oscillators with unconstrained photon number. Each wave vector occupies (2π)³/Vol in wave-vector space and carries two polarizations of angular frequency w and wave number q = w/cc, where cc is the speed of light. Further, kk is the Boltzmann constant, hb is the reduced Planck constant, and x = hb·w/(kk·Tt).

Cc is the coefficient in the energy density u = Cc·Tt⁴; the theorems use only its positivity, not its value. Planck's spectral energy density and the Helmholtz free energy F = −Cc·Vol·Tt⁴/3 are taken as given. U, P and S denote energy, pressure and entropy, and the thermodynamic energy equation is ∂U/∂Vol = Tt·∂P/∂Tt − P, with Tt and Vol as independent variables. Np is the fixed particle number of a gas used for comparison.
-/

open Real

namespace StepsTowardTheStefanBoltzmannLaw

/-- Two polarizations times the shell volume per unit angular frequency, 4πq²·dq/dw with q = w/cc, divided by the volume (2π)³/Vol per wave vector, give the mode density Vol·w²/(π²·cc³). -/
theorem mode_density_from_spherical_shell (w Vol cc : ℝ) (hw : 0 < w) (hVol : 0 < Vol) (hcc : 0 < cc) :
    2 * 4 * π * (w / cc) ^ 2 * deriv (fun w ↦ w / cc) w / ((2 * π) ^ 3 / Vol) = Vol * w ^ 2 / (π ^ 2 * cc ^ 3) := by
  have hder : HasDerivAt (fun w ↦ w / cc) _ w :=
    (hasDerivAt_id' _).div_const cc
  rw [hder.deriv]
  field_simp
  ring

/-- Planck's spectral energy density hb·w³/(π²·cc³·(exp(hb·w/(kk·Tt)) − 1)), evaluated at w = x·kk·Tt/hb and multiplied by dw/dx = kk·Tt/hb, equals (kk·Tt)⁴/(π²·hb³·cc³) times x³/(exp x − 1). -/
theorem planck_integrand_in_dimensionless_variable (x Tt kk hb cc : ℝ) (hx : 0 < x) (hTt : 0 < Tt) (hkk : 0 < kk) (hhb : 0 < hb)
    (hcc : 0 < cc)
    (hne : π ^ 2 * cc ^ 3 * (exp (hb * (x * kk * Tt / hb) / (kk * Tt)) - 1) ≠ 0)
    (hne1 : exp x - 1 ≠ 0) :
    hb * (x * kk * Tt / hb) ^ 3 / (π ^ 2 * cc ^ 3 * (exp (hb * (x * kk * Tt / hb) / (kk * Tt)) - 1)) * kk * Tt / hb = (kk * Tt) ^ 4 / (π ^ 2 * hb ^ 3 * cc ^ 3) * x ^ 3 / (exp x - 1) := by
  field_simp

/-- For F = −Cc·Vol·Tt⁴/3, the pressure −∂F/∂Vol at fixed temperature is Cc·Tt⁴/3. -/
theorem radiation_pressure_from_free_energy (Tt Vol Cc : ℝ) (hTt : 0 < Tt) (hVol : 0 < Vol) (hCc : 0 < Cc) :
    -deriv (fun Vol ↦ (-Cc) * Vol * Tt ^ 4 / 3) Vol = Cc * Tt ^ 4 / 3 := by
  have hder : HasDerivAt (fun Vol ↦ (-Cc) * Vol * Tt ^ 4 / 3) _ Vol :=
    (((hasDerivAt_id' _).const_mul (-Cc)).mul_const (Tt ^ 4)).div_const 3
  rw [hder.deriv]
  ring

/-- For F = −Cc·Vol·Tt⁴/3, the entropy −∂F/∂Tt at fixed volume is 4·Cc·Vol·Tt³/3. -/
theorem radiation_entropy_from_free_energy (Tt Vol Cc : ℝ) (hTt : 0 < Tt) (hVol : 0 < Vol) (hCc : 0 < Cc) :
    -deriv (fun Tt ↦ (-Cc) * Vol * Tt ^ 4 / 3) Tt = 4 * Cc * Vol * Tt ^ 3 / 3 := by
  have hder : HasDerivAt (fun Tt ↦ (-Cc) * Vol * Tt ^ 4 / 3) _ Tt :=
    (((hasDerivAt_id' _).fun_pow 4).const_mul ((-Cc) * Vol)).div_const 3
  rw [hder.deriv]
  ring

/-- For F = −Cc·Vol·Tt⁴/3, the energy F + Tt·S, with S = −∂F/∂Tt at fixed volume, is Cc·Vol·Tt⁴. -/
theorem radiation_energy_from_free_energy (Tt Vol Cc : ℝ) (hTt : 0 < Tt) (hVol : 0 < Vol) (hCc : 0 < Cc) :
    (-Cc) * Vol * Tt ^ 4 / 3 - Tt * deriv (fun Tt ↦ (-Cc) * Vol * Tt ^ 4 / 3) Tt = Cc * Vol * Tt ^ 4 := by
  have hder : HasDerivAt (fun Tt ↦ (-Cc) * Vol * Tt ^ 4 / 3) _ Tt :=
    (((hasDerivAt_id' _).fun_pow 4).const_mul ((-Cc) * Vol)).div_const 3
  rw [hder.deriv]
  ring

/-- The energy U = Vol·Cc·Tt⁴ and the pressure P = Cc·Tt⁴/3 satisfy the energy equation ∂U/∂Vol = Tt·∂P/∂Tt − P. -/
theorem fourth_power_law_satisfies_energy_equation (Tt Vol Cc : ℝ) (hTt : 0 < Tt) (hVol : 0 < Vol) (hCc : 0 < Cc) :
    deriv (fun Vol ↦ Vol * Cc * Tt ^ 4) Vol = Tt * deriv (fun Tt ↦ Cc * Tt ^ 4 / 3) Tt - Cc * Tt ^ 4 / 3 := by
  have hder1 : HasDerivAt (fun Vol ↦ Vol * Cc * Tt ^ 4) _ Vol :=
    ((hasDerivAt_id' _).mul_const Cc).mul_const (Tt ^ 4)
  have hder2 : HasDerivAt (fun Tt ↦ Cc * Tt ^ 4 / 3) _ Tt :=
    (((hasDerivAt_id' _).fun_pow 4).const_mul Cc).div_const 3
  rw [hder1.deriv, hder2.deriv]
  ring

/-- The ideal gas pressure P = Np·kk·Tt/Vol satisfies 0 + P = Tt·∂P/∂Tt at fixed volume, which is the energy equation with ∂U/∂Vol set to 0. -/
theorem ideal_gas_pressure_satisfies_energy_equation (Tt Vol Np kk : ℝ) (hTt : 0 < Tt) (hVol : 0 < Vol) (hNp : 0 < Np) (hkk : 0 < kk) :
    0 + Np * kk * Tt / Vol = Tt * deriv (fun Tt ↦ Np * kk * Tt / Vol) Tt := by
  have hder : HasDerivAt (fun Tt ↦ Np * kk * Tt / Vol) _ Tt :=
    ((hasDerivAt_id' _).const_mul (Np * kk)).div_const Vol
  rw [hder.deriv]
  ring

end StepsTowardTheStefanBoltzmannLaw
